import Mathlib

/-!
# MP2 denominators and excitation counts in a valence model of silane

The MP2 correlation energy is −Σ|V|²/D, summed over double excitations with couplings V and positive orbital-energy denominators D. In the first theorem, x is a denominator and y the |V|²-weighted mean denominator.

The other theorems concern a valence-only silane model: four equivalent Si–H bonds, repulsion only within single orbitals, bonding and antibonding levels ∓R, and inter-bond coupling v. The bonds combine in four sign patterns; the symmetric one, χ₀, shifts by −3v, the others by +v. Only opposite-spin excitations whose emptied and filled pairs have the same product of patterns contribute. Their denominators are D = 4R + 4mv, where m is the number of χ₀ patterns in the emptied pair minus that in the filled pair. Here x is a positive counting variable, and cnt is the generating function, taken as given, whose coefficient of xᵐ counts these excitations.
-/

open Real

namespace MpDenominatorsAndExcitationCountsIn

/-- The reciprocal of a positive denominator x, expanded about a positive mean denominator y, is exactly 1/y, minus the linear term (x − y)/y², plus the remainder (x − y)²/(y²x). -/
theorem reciprocal_denominator_expansion_about_mean (x y : ℝ) (hx : 0 < x) (hy : 0 < y) :
    1 / x = 1 / y - (x - y) / y ^ 2 + (x - y) ^ 2 / (y ^ 2 * x) := by
  field_simp
  ring

/-- The generating function (x² + 3)(x⁻² + 3) + 3(2x + 2)(2x⁻¹ + 2) of the contributing double excitations expands with coefficient 34 for m = 0, 12 for each of m = ±1, and 3 for each of m = ±2. -/
theorem excitation_generating_function_expansion (x cnt : ℝ) (hx : 0 < x)
    (ecnt : cnt = (x ^ 2 + 3) * (1 / x ^ 2 + 3) + 3 * (2 * x + 2) * (2 / x + 2)) :
    cnt = 34 + 12 * (x + 1 / x) + 3 * (x ^ 2 + 1 / x ^ 2) := by
  subst ecnt
  field_simp
  ring

/-- The generating function x²(x⁻² + 3) + 6x(2x⁻¹ + 2) of the excitations whose emptied pair contains χ₀, those removed by freezing the lowest valence orbital, expands with coefficients 13, 12 and 3 for m = 0, 1 and 2. -/
theorem frozen_orbital_removed_excitations_expansion (x : ℝ) (hx : 0 < x) :
    x ^ 2 * (1 / x ^ 2 + 3) + 6 * x * (2 / x + 2) = 13 + 12 * x + 3 * x ^ 2 := by
  field_simp
  ring

end MpDenominatorsAndExcitationCountsIn
